import Mathlib

/-!
# Interface charge and insulator drop of a fully depleted cylindrical wire

An infinitely long, fully depleted semiconductor wire of radius Rs holds Ns ionised acceptors per unit volume. A coaxial insulator of thickness ts and a metal gate surround it. Both dielectrics are linear, isotropic and homogeneous, with no free charge in the insulator or at the interface. ks and ko are the dielectric constants of wire and insulator, eo is the insulator's absolute permittivity, and qs is the elementary charge.

lam > 0 is the magnitude of the wire's free charge per unit length; all charges per unit length are counted with the free charge's sign as positive. Where the dielectric constant is κ, polarisation displaces outward κ − 1 times the total (free plus bound) enclosed charge. The wire's interior carries total charge lam/ks. The insulator drop, qs·Ns·Rs²·ln(1 + ts/Rs)/(2·eo), is the depletion term of the threshold voltage defined at a fixed surface potential.
-/

open Real

namespace InterfaceChargeAndInsulatorDropOf

/-- The interface bound charge per unit length, lam·(1/ko − 1/ks), satisfies the polarisation balance. It equals the charge displaced out of the wire, (ks − 1)·lam/ks, minus that displaced outward in the insulator, which is ko − 1 times the sum of lam/ks and this interface charge. -/
theorem interface_bound_charge_balances_polarisation (ks ko lam : ℝ) (hks : 0 < ks) (hko : 0 < ko) (hlam : 0 < lam) :
    (ks - 1) * lam / ks - (ko - 1) * (lam / ks + lam * (1 / ko - 1 / ks)) = lam * (1 / ko - 1 / ks) := by
  field_simp
  ring

/-- Per unit length, the total charge lam/ks of the wire's interior and the interface bound charge lam·(1/ko − 1/ks) add up to lam/ko. -/
theorem interior_plus_interface_charge_eq_free_charge_div_ko (ks ko lam : ℝ) (hks : 0 < ks) (hko : 0 < ko) (hlam : 0 < lam) :
    lam / ks + lam * (1 / ko - 1 / ks) = lam / ko := by
  ring

/-- At fixed doping, insulator thickness and permittivity, the derivative of the insulator drop with respect to the wire radius Rs is (qs·Ns·Rs/(2·eo))·[2·ln(1 + ts/Rs) − ts/(Rs + ts)]. -/
theorem derivative_of_insulator_drop_with_respect_to_radius (Rs ts Ns qs eo : ℝ) (hRs : 0 < Rs) (hts : 0 < ts) (hNs : 0 < Ns) (hqs : 0 < qs)
    (heo : 0 < eo) :
    deriv (fun Rs ↦ qs * Ns * Rs ^ 2 * log (1 + ts / Rs) / (2 * eo)) Rs = qs * Ns * Rs / (2 * eo) * (2 * log (1 + ts / Rs) - ts / (Rs + ts)) := by
  have hder : HasDerivAt (fun Rs ↦ qs * Ns * Rs ^ 2 * log (1 + ts / Rs) / (2 * eo)) _ Rs :=
    ((((hasDerivAt_id' _).fun_pow 2).const_mul (qs * Ns)).fun_mul ((((hasDerivAt_const _ ts).fun_div (hasDerivAt_id' _) (by positivity)).const_add 1).log (by positivity))).div_const (2 * eo)
  rw [hder.deriv]
  field_simp
  ring

end InterfaceChargeAndInsulatorDropOf
